import Mathlib

/-!
# Dirac energy of H₂⁺ in a Gaussian basis: sensitivity of the small-component potential energy

H₂⁺ with fixed protons is treated by the Dirac equation in atomic units, with one Gaussian pair for the large component χ and σ·p applied to another for the small one. Here cc is the speed of light c, e1 the Dirac energy E_c, e2 its limit E_∞ as c→∞, and e3 and tk the nonrelativistic total and kinetic energies E_N and T. The secular equation, taken as given, yields the small component's mean potential energy VSs, V_S = E_c − 2c²(E_∞−E_c)/y, where ys is y = E_c−E_N+T, assumed nonzero. The derivative theorems assume cc, tk, e1, e2, e3 positive, although the H₂⁺ energies, excluding rest energy, are negative.

For a kinetically balanced basis, dd is D = 2c²+E−V at one point (E the energy, V the potential), and dm is its average D̄ with weight |σ·p χ|².
-/

open Real

namespace DiracEnergyOfHInA

/-- For positive c, T, E_c, E_∞, E_N and nonzero y, the partial derivative of V_S with respect to the Dirac energy E_c is 1 + 2c²/y + (E_c − V_S)/y. -/
theorem small_component_potential_deriv_dirac_energy (cc e1 e2 e3 tk ys VSs : ℝ) (hcc : 0 < cc) (he1 : 0 < e1) (he2 : 0 < e2) (he3 : 0 < e3)
    (htk : 0 < tk) (hne : ys ≠ 0) (hne1 : e1 - e3 + tk ≠ 0) (eys : ys = e1 - e3 + tk)
    (eVSs : VSs = e1 - 2 * cc ^ 2 * (e2 - e1) / ys) :
    deriv (fun e1 ↦ e1 - 2 * cc ^ 2 * (e2 - e1) / (e1 - e3 + tk)) e1 = 1 + 2 * cc ^ 2 / ys + (e1 - VSs) / ys := by
  subst eVSs eys
  have hder : HasDerivAt (fun e1 ↦ e1 - 2 * cc ^ 2 * (e2 - e1) / (e1 - e3 + tk)) _ e1 :=
    (hasDerivAt_id' _).fun_sub ((((hasDerivAt_id' _).const_sub e2).const_mul (2 * cc ^ 2)).fun_div (((hasDerivAt_id' _).sub_const e3).add_const tk) hne1)
  rw [hder.deriv]
  field_simp
  ring

/-- For positive c, T, E_c, E_∞, E_N and nonzero y, the partial derivative of V_S with respect to the limiting energy E_∞ is −2c²/y. -/
theorem small_component_potential_deriv_limiting_energy (cc e1 e2 e3 tk ys : ℝ) (hcc : 0 < cc) (he1 : 0 < e1) (he2 : 0 < e2) (he3 : 0 < e3)
    (htk : 0 < tk) (hne : e1 - e3 + tk ≠ 0) (hne1 : ys ≠ 0) (eys : ys = e1 - e3 + tk) :
    deriv (fun e2 ↦ e1 - 2 * cc ^ 2 * (e2 - e1) / (e1 - e3 + tk)) e2 = (-2) * cc ^ 2 / ys := by
  subst eys
  have hder : HasDerivAt (fun e2 ↦ e1 - 2 * cc ^ 2 * (e2 - e1) / (e1 - e3 + tk)) _ e2 :=
    ((((hasDerivAt_id' _).sub_const e1).const_mul (2 * cc ^ 2)).div_const (e1 - e3 + tk)).const_sub e1
  rw [hder.deriv]
  ring

/-- For positive c, T, E_c, E_∞, E_N and nonzero y, the partial derivative of V_S with respect to the kinetic energy T is (E_c − V_S)/y. -/
theorem small_component_potential_deriv_kinetic_energy (cc e1 e2 e3 tk ys VSs : ℝ) (hcc : 0 < cc) (he1 : 0 < e1) (he2 : 0 < e2) (he3 : 0 < e3)
    (htk : 0 < tk) (hne : ys ≠ 0) (hne1 : e1 - e3 + tk ≠ 0) (eys : ys = e1 - e3 + tk)
    (eVSs : VSs = e1 - 2 * cc ^ 2 * (e2 - e1) / ys) :
    deriv (fun tk ↦ e1 - 2 * cc ^ 2 * (e2 - e1) / (e1 - e3 + tk)) tk = (e1 - VSs) / ys := by
  subst eVSs eys
  have hder : HasDerivAt (fun tk ↦ e1 - 2 * cc ^ 2 * (e2 - e1) / (e1 - e3 + tk)) _ tk :=
    ((hasDerivAt_const _ (2 * cc ^ 2 * (e2 - e1))).fun_div ((hasDerivAt_id' _).const_add (e1 - e3)) hne1).const_sub e1
  rw [hder.deriv]
  field_simp
  ring

/-- For positive c, T, E_c, E_∞, E_N and nonzero y, the partial derivative of V_S with respect to the nonrelativistic energy E_N is −(E_c − V_S)/y. -/
theorem small_component_potential_deriv_nonrelativistic_energy (cc e1 e2 e3 tk ys VSs : ℝ) (hcc : 0 < cc) (he1 : 0 < e1) (he2 : 0 < e2) (he3 : 0 < e3)
    (htk : 0 < tk) (hne : ys ≠ 0) (hne1 : e1 - e3 + tk ≠ 0) (eys : ys = e1 - e3 + tk)
    (eVSs : VSs = e1 - 2 * cc ^ 2 * (e2 - e1) / ys) :
    deriv (fun e3 ↦ e1 - 2 * cc ^ 2 * (e2 - e1) / (e1 - e3 + tk)) e3 = (-(e1 - VSs)) / ys := by
  subst eVSs eys
  have hder : HasDerivAt (fun e3 ↦ e1 - 2 * cc ^ 2 * (e2 - e1) / (e1 - e3 + tk)) _ e3 :=
    ((hasDerivAt_const _ (2 * cc ^ 2 * (e2 - e1))).fun_div (((hasDerivAt_id' _).const_sub e1).add_const tk) hne1).const_sub e1
  rw [hder.deriv]
  field_simp
  ring

/-- For positive D and D̄, the reciprocal 1/D equals 1/D̄ − (D − D̄)/D̄² + (D − D̄)²/(D·D̄²). -/
theorem reciprocal_denominator_expansion_about_mean (dd dm : ℝ) (hdd : 0 < dd) (hdm : 0 < dm) :
    1 / dd = 1 / dm - (dd - dm) / dm ^ 2 + (dd - dm) ^ 2 / (dd * dm ^ 2) := by
  field_simp
  ring

end DiracEnergyOfHInA
